import Mathlib

/-!
# Radical concentration in a deep hole with a reactive floor

Radicals enter a cylindrical hole of diameter d and depth L ≫ d by steady, one-dimensional Knudsen diffusion. They are lost with small, constant probabilities per collision: s on the sidewall and s_f on the floor. Their concentration n is held at n₀ at the mouth, and the decay length is λ = d/√(3s).

In the theorems, x = z/λ is the distance z from the mouth in units of λ, and p = L/λ is the Thiele modulus, so the floor lies at x = p. The floor loss parameter b = (s_f/4)·√(3/s) is zero for an inert floor.

Two expressions from this model are taken as given: the profile

n/n₀ = (cosh(p − x) + b·sinh(p − x))/(cosh p + b·sinh p),

and the fractional drop in floor concentration relative to an inert floor,

dfs = b·tanh p/(1 + b·tanh p).
-/

open Real

namespace RadicalConcentrationInADeepHole

/-- At the mouth, x = 0, the profile n/n₀ equals 1. -/
theorem profile_eq_one_at_mouth (p b : ℝ) (hp : 0 < p) (hb : 0 < b) :
    (cosh (p - 0) + b * sinh (p - 0)) / (cosh p + b * sinh p) = 1 := by
  field_simp
  ring

/-- At the floor, x = p, minus the derivative of the profile n/n₀ with respect to x equals b times its value there. This is the boundary condition that the diffusive flux supplies the loss at the floor. -/
theorem profile_satisfies_floor_loss_condition (p b : ℝ) (hp : 0 < p) (hb : 0 < b) :
    -deriv (fun x ↦ (cosh (p - x) + b * sinh (p - x)) / (cosh p + b * sinh p)) p = b * ((cosh (p - p) + b * sinh (p - p)) / (cosh p + b * sinh p)) := by
  have hder : HasDerivAt (fun x ↦ (cosh (p - x) + b * sinh (p - x)) / (cosh p + b * sinh p)) _ p :=
    (((hasDerivAt_id' _).const_sub p).cosh.fun_add (((hasDerivAt_id' _).const_sub p).sinh.const_mul b)).div_const (cosh p + b * sinh p)
  rw [hder.deriv]
  simp
  ring

/-- For b = 0 the profile n/n₀ reduces to the inert-floor profile cosh(p − x)/cosh p. -/
theorem profile_reduces_to_inert_floor_profile (x p : ℝ) (hx : 0 < x) (hp : 0 < p) (hne : cosh p + 0 * sinh p ≠ 0) :
    (cosh (p - x) + 0 * sinh (p - x)) / (cosh p + 0 * sinh p) = cosh (p - x) / cosh p := by
  ring

/-- The derivative of the fractional drop in floor concentration with respect to b, taken at b = 0, is tanh p. -/
theorem floor_drop_first_order_coefficient_eq_tanh (p : ℝ) (hp : 0 < p) (hne : 1 + 0 * tanh p ≠ 0) :
    deriv (fun b ↦ b * tanh p / (1 + b * tanh p)) 0 = tanh p := by
  have hder : HasDerivAt (fun b ↦ b * tanh p / (1 + b * tanh p)) _ 0 :=
    ((hasDerivAt_id' _).mul_const (tanh p)).fun_div (((hasDerivAt_id' _).mul_const (tanh p)).const_add 1) (by positivity)
  rw [hder.deriv]
  ring

/-- For positive b and p, the first-order drop in floor concentration, b·tanh p, is 1 + b·tanh p times the full drop dfs. -/
theorem first_order_floor_drop_overestimate_factor (p b dfs : ℝ) (hp : 0 < p) (hb : 0 < b) (edfs : dfs = b * tanh p / (1 + b * tanh p)) :
    b * tanh p / dfs = 1 + b * tanh p := by
  subst edfs
  rw [Real.tanh_eq_sinh_div_cosh]
  field_simp

end RadicalConcentrationInADeepHole
